import Mathlib

/-!
# Friction, diffusivities and a linear field in a binary electrolyte

A solvent, one cation and one anion at uniform temperature move along one axis and obey the Stefan–Maxwell equations. The friction coefficients are Kpm (cation–anion), Kp (solvent–cation) and Km (solvent–anion), all taken as positive. Ssum is Kp + Km, and Del = Kpm·Ssum + Kp·Km is the determinant of the friction matrix. The ion velocities relative to the solvent are up (cation) and um (anion).

For the diffusivities the electrolyte is neutral: zp is the cation charge number, zn the magnitude of the anion's, and a formula unit of salt has zn cations and zp anions. The concentrations are cs (salt), cpl (cations), cmi (anions), c0s (solvent) and cts (all species). RTs is the gas constant times temperature, and Dsal the salt diffusivity.

The electric field is assumed linear in the position xs across a thickness Ls under the voltage Us.
-/

open Real

namespace FrictionDiffusivitiesAndALinearField

/-- The frictional dissipation equals Ssum times the square of the friction-weighted mean ion velocity, plus Del/Ssum times the square of the velocity difference between cation and anion. -/
theorem dissipation_eq_sum_of_two_squares (Kpm Kp Km up um Ssum Del : ℝ) (hKpm : 0 < Kpm) (hKp : 0 < Kp) (hKm : 0 < Km)
    (eSsum : Ssum = Kp + Km) (eDel : Del = Kpm * Ssum + Kp * Km) :
    Kpm * (up - um) ^ 2 + Kp * up ^ 2 + Km * um ^ 2 = Ssum * ((Kp * up + Km * um) / Ssum) ^ 2 + Del / Ssum * (up - um) ^ 2 := by
  subst eDel eSsum
  field_simp
  ring

/-- The Stefan–Maxwell diffusivity between solvent and anion equals zp·Dsal divided by (zp + zn) times the cation transference number Km/Ssum. -/
theorem solvent_anion_diffusivity_from_salt_diffusivity (Kp Km zp zn cs RTs c0s cts Ssum Dsal cmi : ℝ) (hKp : 0 < Kp) (hKm : 0 < Km)
    (hzp : 0 < zp) (hzn : 0 < zn) (hcs : 0 < cs) (hRTs : 0 < RTs) (hc0s : 0 < c0s)
    (hcts : 0 < cts) (eSsum : Ssum = Kp + Km)
    (eDsal : Dsal = (zp + zn) * RTs * c0s * cs / (cts * Ssum)) (ecmi : cmi = zp * cs) :
    RTs * c0s * cmi / (cts * Km) = zp * Dsal / ((zp + zn) * (Km / Ssum)) := by
  subst ecmi eDsal eSsum
  field_simp

/-- The Stefan–Maxwell diffusivity between solvent and cation equals zn·Dsal divided by (zp + zn) times the anion transference number Kp/Ssum. -/
theorem solvent_cation_diffusivity_from_salt_diffusivity (Kp Km zp zn cs RTs c0s cts Ssum Dsal cpl : ℝ) (hKp : 0 < Kp) (hKm : 0 < Km)
    (hzp : 0 < zp) (hzn : 0 < zn) (hcs : 0 < cs) (hRTs : 0 < RTs) (hc0s : 0 < c0s)
    (hcts : 0 < cts) (eSsum : Ssum = Kp + Km)
    (eDsal : Dsal = (zp + zn) * RTs * c0s * cs / (cts * Ssum)) (ecpl : cpl = zn * cs) :
    RTs * c0s * cpl / (cts * Kp) = zn * Dsal / ((zp + zn) * (Kp / Ssum)) := by
  subst ecpl eDsal eSsum
  field_simp

/-- The field (Us/Ls)·(1/2 + xs/Ls) has the derivative Us/Ls² with respect to the position xs. -/
theorem linear_field_slope (Us Ls xs : ℝ) (hUs : 0 < Us) (hLs : 0 < Ls) (hxs : 0 < xs) :
    deriv (fun xs ↦ Us / Ls * (1 / 2 + xs / Ls)) xs = Us / Ls ^ 2 := by
  have hder : HasDerivAt (fun xs ↦ Us / Ls * (1 / 2 + xs / Ls)) _ xs :=
    (((hasDerivAt_id' _).div_const Ls).const_add (1 / 2)).const_mul (Us / Ls)
  rw [hder.deriv]
  ring

end FrictionDiffusivitiesAndALinearField
